import Mathlib

/-!
# Growth rate and precursor dose in atomic layer deposition

In atomic layer deposition, each cycle consists of a precursor pulse of length t and further steps of fixed total length t₀. Every pulse starts with all surface sites ready, and the oxidant completes the growth on all sites that reacted. The symbol x = kt is the dimensionless dose and a = kt₀ the dimensionless overhead, where k is the rate constant of the uptake.

If ready sites react independently with constant k, a pulse gives the fraction 1 − exp(−x) of the full growth per cycle G. The growth rate averaged over a cycle, divided by Gk, is then (1 − exp(−x))/(x + a). The symbol s is a reference dose, at which a straight line in x touches the curve 1 − exp(−x) from above.

For comparison, a linear uptake law gives the fraction x up to the full surface at x = 1; there k is the fraction filled per unit time.
-/

open Real

namespace GrowthRateAndPrecursorDoseIn

/-- For exponential uptake, the derivative of the scaled growth rate (1 − exp(−x))/(x + a) with respect to the dose x is exp(−x)(1 + x + a − exp(x))/(x + a)². -/
theorem deriv_growth_rate_exponential_uptake (x a : ℝ) (hx : 0 < x) (ha : 0 < a) :
    deriv (fun x ↦ (1 - exp (-x)) / (x + a)) x = exp (-x) * (1 + x + a - exp x) / (x + a) ^ 2 := by
  have hder : HasDerivAt (fun x ↦ (1 - exp (-x)) / (x + a)) _ x :=
    ((hasDerivAt_id' _).fun_neg.exp.const_sub 1).fun_div ((hasDerivAt_id' _).add_const a) (by positivity)
  rw [hder.deriv]
  simp only [Real.exp_add, Real.exp_sub, Real.exp_neg]
  field_simp
  ring

/-- The line 1 − exp(−s)(1 + s − x), which touches the exponential uptake curve at the dose s, equals exp(−s) times (x + exp(s) − 1 − s). -/
theorem tangent_line_of_uptake_factored (x s : ℝ) (hx : 0 < x) (hs : 0 < s) :
    1 - exp (-s) * (1 + s - x) = exp (-s) * (x + exp s - 1 - s) := by
  simp only [Real.exp_add, Real.exp_sub, Real.exp_neg]
  field_simp
  ring

/-- For uptake that rises linearly with the dose, the derivative of the scaled growth rate x/(x + a) with respect to the dose x is a/(x + a)². -/
theorem deriv_growth_rate_linear_uptake (x a : ℝ) (hx : 0 < x) (ha : 0 < a) :
    deriv (fun x ↦ x / (x + a)) x = a / (x + a) ^ 2 := by
  have hder : HasDerivAt (fun x ↦ x / (x + a)) _ x :=
    (hasDerivAt_id' _).fun_div ((hasDerivAt_id' _).add_const a) (by positivity)
  rw [hder.deriv]
  ring

end GrowthRateAndPrecursorDoseIn
